import Mathlib

/-!
# Two coupled oscillators: the potential along a line and the second-order ground-energy shift

Two oscillators with mass-weighted coordinates q₁, q₂ and momenta p₁, p₂ have the Hamiltonian H = (p₁² + p₂²)/2 + V, with the potential V = (w1²·q₁² + w2²·q₂²)/2 + k·q₁·q₂. Here w1 and w2 are the positive uncoupled angular frequencies, and k is the coupling, a squared frequency, taken positive in both theorems. The parameter s labels points on the line q₁ = s/w1, q₂ = −s/w2.

In ladder operators the coupling term is ħ·gs·(a₁ + a₁†)(a₂ + a₂†), where gs = k/(2√(w1·w2)). It connects the uncoupled ground state |00⟩, with matrix element ħ·gs, to the state |11⟩, which lies ħ(w1 + w2) higher. The second-order perturbation shift of the ground energy, divided by ħ, is therefore −gs²/(w1 + w2). These expressions are premises; the theorems are algebraic identities for them.
-/

open Real

namespace TwoCoupledOscillatorsThePotentialAlong

/-- For k > 0 and s > 0, the potential at q₁ = s/w1, q₂ = −s/w2 equals (1 − k/(w1·w2))·s². -/
theorem potential_along_line_of_opposite_displacements (w1 w2 k s : ℝ) (hw1 : 0 < w1) (hw2 : 0 < w2) (hk : 0 < k) (hs : 0 < s) :
    (w1 ^ 2 * (s / w1) ^ 2 + w2 ^ 2 * (s / w2) ^ 2) / 2 + k * (s / w1) * ((-s) / w2) = (1 - k / (w1 * w2)) * s ^ 2 := by
  field_simp
  ring

/-- For k > 0 and gs = k/(2√(w1·w2)), the expression −gs²/(w1 + w2) for the second-order ground-energy shift divided by ħ equals −k²/(4·w1·w2·(w1 + w2)). -/
theorem second_order_shift_in_terms_of_coupling (w1 w2 k gs : ℝ) (hw1 : 0 < w1) (hw2 : 0 < w2) (hk : 0 < k)
    (egs : gs = k / (2 * √(w1 * w2))) :
    (-gs ^ 2) / (w1 + w2) = (-k ^ 2) / (4 * w1 * w2 * (w1 + w2)) := by
  subst egs
  field_simp
  rw [Real.sq_sqrt (by positivity)]
  ring

end TwoCoupledOscillatorsThePotentialAlong
